import Mathlib

/-!
# Trimethylgallium pyrolysis in hydrogen: loss rate and hydrogen order

Trimethylgallium, Ga(CH₃)₃, decomposes in a gas containing H₂ at fixed temperature. The model has five irreversible steps, with these rates in events per volume and time:

Ga(CH₃)₃ → Ga(CH₃)₂ + CH₃, rate s1·sg
CH₃ + H₂ → CH₄ + H, rate s2·mm·sy
H + Ga(CH₃)₃ → CH₄ + Ga(CH₃)₂, rate s3·hh·sg
Ga(CH₃)₂ → GaCH₃ + CH₃
CH₃ + CH₃ → C₂H₆, rate s4·mm²

Here s1, s2, s3 and s4 are rate constants, and sg, sy, mm and hh are the concentrations of Ga(CH₃)₃, H₂, CH₃ and H. The steady-state values mm = √(s1·sg/s4) and hh = s2·sy·mm/(s3·sg) are premises. The loss rate of Ga(CH₃)₃ is written as ww = s1·sg + s2·sy·mm, the sum of an initiation term and a chain term.
-/

open Real

namespace TrimethylgalliumPyrolysisInHydrogenLossRate

/-- At the steady-state concentration of hydrogen atoms, the rates of the two steps that consume trimethylgallium add up to ww, the sum of the initiation term and the chain term. -/
theorem consumption_eq_initiation_add_chain (s1 s2 s3 s4 sg sy mm hh ww : ℝ) (hs1 : 0 < s1) (hs2 : 0 < s2) (hs3 : 0 < s3)
    (hs4 : 0 < s4) (hsg : 0 < sg) (hsy : 0 < sy) (emm : mm = √(s1 * sg / s4))
    (ehh : hh = s2 * sy * mm / (s3 * sg)) (eww : ww = s1 * sg + s2 * sy * mm) :
    s1 * sg + s3 * hh * sg = ww := by
  subst eww ehh emm
  field_simp

/-- The order of the loss rate in H₂, which is sy/ww times the derivative of the loss rate with respect to sy at fixed sg and fixed rate constants, equals the chain term's share of the loss rate. -/
theorem hydrogen_order_eq_chain_share (s1 s2 s4 sg sy mm ww : ℝ) (hs1 : 0 < s1) (hs2 : 0 < s2) (hs4 : 0 < s4) (hsg : 0 < sg)
    (hsy : 0 < sy) (emm : mm = √(s1 * sg / s4)) (eww : ww = s1 * sg + s2 * sy * mm) :
    sy * deriv (fun sy ↦ s1 * sg + s2 * sy * √(s1 * sg / s4)) sy / ww = s2 * sy * mm / ww := by
  subst eww emm
  have hder : HasDerivAt (fun sy ↦ s1 * sg + s2 * sy * √(s1 * sg / s4)) _ sy :=
    (((hasDerivAt_id' _).const_mul s2).mul_const (√(s1 * sg / s4))).const_add (s1 * sg)
  rw [hder.deriv]
  ring

end TrimethylgalliumPyrolysisInHydrogenLossRate
